import Mathlib

/-!
# Temperature and heat capacity of harmonic oscillators that share quanta

N distinguishable, equal, uncoupled harmonic oscillators of angular frequency ω share a fixed total number of quanta. The temperature T is defined by 1/T = ∂S/∂E, with S the microcanonical entropy and E the energy.

The symbol m is the number of quanta per oscillator. To leading order for many oscillators and many quanta, ħω/(kT) = ln((1 + m)/m), where k is Boltzmann's constant.

The symbol t is the reduced temperature kT/(ħω). With the next Stirling term kept in the entropy, and to first order in 1/N at given temperature, the total number of quanta is (N − 1)/(exp(1/t) − 1) − 1/2. This expression and the leading relation for the temperature are taken as premises.
-/

open Real

namespace TemperatureAndHeatCapacityOfHarmonic

/-- The derivative of the leading-order reduced inverse temperature ħω/(kT) = ln((1 + m)/m) with respect to the number m of quanta per oscillator is −1/(m(1 + m)). -/
theorem deriv_leading_inverse_temperature (m : ℝ) (hm : 0 < m) :
    deriv (fun m ↦ log ((1 + m) / m)) m = (-1) / (m * (1 + m)) := by
  have hder : HasDerivAt (fun m ↦ log ((1 + m) / m)) _ m :=
    (((hasDerivAt_id' _).const_add 1).fun_div (hasDerivAt_id' _) (by positivity)).log (by positivity)
  rw [hder.deriv]
  field_simp
  ring

/-- The derivative of the corrected total number of quanta with respect to the reduced temperature t, which is the heat capacity in units of k, is (N − 1) exp(1/t)/(t² (exp(1/t) − 1)²). -/
theorem heat_capacity_from_corrected_quanta (N t : ℝ) (hN : 0 < N) (ht : 0 < t) (hne : exp (1 / t) - 1 ≠ 0)
    (hne1 : t ^ 2 * (exp (1 / t) - 1) ^ 2 ≠ 0) :
    deriv (fun t ↦ (N - 1) / (exp (1 / t) - 1) - 1 / 2) t = (N - 1) * exp (1 / t) / (t ^ 2 * (exp (1 / t) - 1) ^ 2) := by
  have hder : HasDerivAt (fun t ↦ (N - 1) / (exp (1 / t) - 1) - 1 / 2) _ t :=
    ((hasDerivAt_const _ (N - 1)).fun_div (((hasDerivAt_const _ 1).fun_div (hasDerivAt_id' _) (by positivity)).exp.sub_const 1) hne).sub_const (1 / 2)
  rw [hder.deriv]
  field_simp
  ring

end TemperatureAndHeatCapacityOfHarmonic
